import Mathlib

/-!
# Excitons beyond the Heitler–London approximation and the Lorentz–Lorenz formula

Molecules on a periodic lattice have transition energy d and bosonic excitations B_k. The Hamiltonian is H = d Σ B_k†B_k + ½ Σ L(k) X_k X_{−k}, with X_k = B_k + B_{−k}†. Here L, taken as positive, is the lattice Fourier sum L(k) of the intermolecular couplings. The exciton energy is ee = √(d² + 2dL), and uu and vv are the coefficients in the exciton operator A_k = uu B_k + vv B_{−k}†.

For the dielectric response, the molecules are isotropic point dipoles on a cubic lattice, in the long-wavelength limit and without retardation. In the dipole sum, x is the wavenumber times the distance between molecules. The coupling energy is g = Nμ²/ε₀, with number density N and transition dipole μ; w is ħω for a field of angular frequency ω, and epsr is the relative permittivity.
-/

open Real

namespace ExcitonsBeyondTheHeitlerLondonApproximation

/-- The coefficients of the exciton operator satisfy uu² − vv² = 1. -/
theorem bogoliubov_coefficients_normalized (d L ee uu vv : ℝ) (hd : 0 < d) (hL : 0 < L) (eee : ee = √(d ^ 2 + 2 * d * L))
    (euu : uu = (ee + d) / (2 * √(ee * d))) (evv : vv = (ee - d) / (2 * √(ee * d))) :
    uu ^ 2 - vv ^ 2 = 1 := by
  subst evv euu eee
  field_simp
  rw [Real.sq_sqrt (by positivity)]
  ring

/-- The coefficient of B_k in the commutator [A_k, H], which is uu (d + L) − vv L, equals ee times uu. -/
theorem exciton_equation_annihilation_part (d L ee uu vv : ℝ) (hd : 0 < d) (hL : 0 < L) (eee : ee = √(d ^ 2 + 2 * d * L))
    (euu : uu = (ee + d) / (2 * √(ee * d))) (evv : vv = (ee - d) / (2 * √(ee * d))) :
    uu * (d + L) - vv * L = ee * uu := by
  subst evv euu eee
  grind

/-- The coefficient of B_{−k}† in the commutator [A_k, H], which is uu L − vv (d + L), equals ee times vv. -/
theorem exciton_equation_creation_part (d L ee uu vv : ℝ) (hd : 0 < d) (hL : 0 < L) (eee : ee = √(d ^ 2 + 2 * d * L))
    (euu : uu = (ee + d) / (2 * √(ee * d))) (evv : vv = (ee - d) / (2 * √(ee * d))) :
    uu * L - vv * (d + L) = ee * vv := by
  subst evv euu eee
  grind

/-- For positive x, the derivative of j₁(x)/x with respect to x is −j₂(x)/x, where j₁ and j₂ are the spherical Bessel functions of orders one and two. -/
theorem deriv_spherical_bessel_one_div_self (x : ℝ) (hx : 0 < x) :
    deriv (fun x ↦ (sin x / x ^ 2 - cos x / x) / x) x = (-((3 / x ^ 3 - 1 / x) * sin x - 3 * cos x / x ^ 2)) / x := by
  have hder : HasDerivAt (fun x ↦ (sin x / x ^ 2 - cos x / x) / x) _ x :=
    (((hasDerivAt_id' _).sin.fun_div ((hasDerivAt_id' _).fun_pow 2) (by positivity)).fun_sub ((hasDerivAt_id' _).cos.fun_div (hasDerivAt_id' _) (by positivity))).fun_div (hasDerivAt_id' _) (by positivity)
  rw [hder.deriv]
  field_simp
  ring

/-- If the relative permittivity is 1 + 2gd/(d² − 2gd/3 − w²), then (epsr − 1)/(epsr + 2) equals Nα/(3ε₀), where α = 2μ²d/(d² − w²) is the polarisability of an isolated molecule. The denominators involved are assumed to be nonzero. -/
theorem lorentz_lorenz_of_resonant_permittivity (d g w epsr : ℝ) (hd : 0 < d) (hg : 0 < g) (hw : 0 < w)
    (hne : d ^ 2 - 2 * g * d / 3 - w ^ 2 ≠ 0) (hne1 : epsr + 2 ≠ 0)
    (hne2 : 3 * (d ^ 2 - w ^ 2) ≠ 0)
    (eepsr : epsr = 1 + 2 * g * d / (d ^ 2 - 2 * g * d / 3 - w ^ 2)) :
    (epsr - 1) / (epsr + 2) = 2 * g * d / (3 * (d ^ 2 - w ^ 2)) := by
  subst eepsr
  grind

end ExcitonsBeyondTheHeitlerLondonApproximation
